import Mathlib

/-!
# Hole–hole energy and 4f level deepening from gold Auger lines

An Auger decay leaves two holes, B and C. In the equivalent-core approximation, the first hole acts on the second electron as one extra unit of nuclear charge, and the energies for the two orders of creation are averaged. EB and EC are the binding energies at nuclear charge Z, SB and SC their increases from Z to Z+1.

For gold, z66, z67 and z77 are the measured M5N6N6, M5N6N7 and M5N7N7 Auger energies, qh is the photon energy, and q5 and q7 are the M5 and N7 photoelectron energies. rz is z67 minus the mean of z66 and z77, and z77 + rz/3 is the least-squares fitted M5N7N7 position. g7 is the inferred increase of the N7 (4f7/2) binding energy from Z to Z+1. dd is a shift of energy readings.
-/

open Real

namespace HoleHoleEnergyAndFLevel

/-- The mean of the two-hole energies for the two orders of creation, minus the two separate binding energies, equals the mean of the increases SB and SC. -/
theorem hole_hole_energy_eq_mean_deepening (EB EC SB SC : ℝ) (hEB : 0 < EB) (hEC : 0 < EC) (hSB : 0 < SB) (hSC : 0 < SC) :
    (EB + EC + SC + (EC + EB + SB)) / 2 - EB - EC = (SB + SC) / 2 := by
  ring

/-- Adding the same offset dd to all Auger and photoelectron energies, at fixed photon energy, leaves the inferred N7 deepening g7 unchanged. -/
theorem n7_deepening_unchanged_by_common_electron_energy_offset (z66 z67 z77 qh q5 q7 dd rz g7 : ℝ) (erz : rz = z67 - (z66 + z77) / 2)
    (eg7 : g7 = (-qh) - q5 + 2 * q7 - (z77 + rz / 3)) :
    (-qh) - (q5 + dd) + 2 * (q7 + dd) - (z77 + dd + (z67 + dd - (z66 + dd + (z77 + dd)) / 2) / 3) = g7 := by
  subst eg7 erz
  ring

/-- If only the three Auger energies are lowered by dd, as when they are counted from the vacuum level and dd is the work function, the inferred N7 deepening becomes g7 + dd. -/
theorem n7_deepening_raised_by_lowered_auger_energies (z66 z67 z77 qh q5 q7 dd rz g7 : ℝ) (erz : rz = z67 - (z66 + z77) / 2)
    (eg7 : g7 = (-qh) - q5 + 2 * q7 - (z77 + rz / 3)) :
    (-qh) - q5 + 2 * q7 - (z77 - dd + (z67 - dd - (z66 - dd + (z77 - dd)) / 2) / 3) = g7 + dd := by
  subst eg7 erz
  ring

end HoleHoleEnergyAndFLevel
